import Mathlib

/-!
# Radial elastic fields and the pressure in a misfitting sphere

An oversized sphere is bonded into a cavity in an infinite isotropic matrix. The premises are static equilibrium without body forces, small strains and linear elasticity; tension is positive.

In a homogeneous isotropic solid, Ks and Ms are the bulk and shear moduli and es is the stress-free linear strain. At radius r, the radial displacement is ug = As·r + Bs/r², with constants As and Bs. With ′ = d/dr, Delg = ug′ + 2ug/r is the dilatation and Dg = ug′ − ug/r is radial minus tangential strain. The radial and tangential stresses are srg and stg.

In the theorems on the sphere's pressure Pform = 12·Ks·Ms·es/(3Ks + 4Ms), Ks is the sphere's bulk modulus, Ms the matrix's shear modulus, and es the misfit: the stress-free radii of sphere and cavity have ratio 1 + es. Throughout, r, As, Bs, Ks, Ms and es are taken positive.
-/

open Real

namespace RadialElasticFieldsAndThePressure

/-- The radial displacement As·r + Bs/r² has dilatation 3As at every radius r > 0. -/
theorem dilatation_of_radial_solution_is_constant (r As Bs ug Delg : ℝ) (hr : 0 < r) (hAs : 0 < As) (hBs : 0 < Bs)
    (eug : ug = As * r + Bs / r ^ 2)
    (eDelg : Delg = deriv (fun r ↦ As * r + Bs / r ^ 2) r + 2 * ug / r) :
    Delg = 3 * As := by
  subst eDelg eug
  have hder : HasDerivAt (fun r ↦ As * r + Bs / r ^ 2) _ r :=
    ((hasDerivAt_id' _).const_mul As).fun_add ((hasDerivAt_const _ Bs).fun_div ((hasDerivAt_id' _).fun_pow 2) (by positivity))
  rw [hder.deriv]
  field_simp
  ring

/-- For the displacement As·r + Bs/r², the radial stress given by Hooke's law, Ks(Delg − 3es) + 4Ms·Dg/3, equals 3Ks(As − es) − 4Ms·Bs/r³. -/
theorem radial_stress_of_radial_solution (r Ks Ms es As Bs ug Delg Dg srg : ℝ) (hr : 0 < r) (hKs : 0 < Ks) (hMs : 0 < Ms)
    (hes : 0 < es) (hAs : 0 < As) (hBs : 0 < Bs) (eug : ug = As * r + Bs / r ^ 2)
    (eDelg : Delg = deriv (fun r ↦ As * r + Bs / r ^ 2) r + 2 * ug / r)
    (eDg : Dg = deriv (fun r ↦ As * r + Bs / r ^ 2) r - ug / r)
    (esrg : srg = Ks * (Delg - 3 * es) + 4 * Ms * Dg / 3) :
    srg = 3 * Ks * (As - es) - 4 * Ms * Bs / r ^ 3 := by
  subst esrg eDg eDelg eug
  have hder : HasDerivAt (fun r ↦ As * r + Bs / r ^ 2) _ r :=
    ((hasDerivAt_id' _).const_mul As).fun_add ((hasDerivAt_const _ Bs).fun_div ((hasDerivAt_id' _).fun_pow 2) (by positivity))
  rw [hder.deriv]
  field_simp
  ring

/-- For the displacement As·r + Bs/r², the tangential stress given by Hooke's law, Ks(Delg − 3es) − 2Ms·Dg/3, equals 3Ks(As − es) + 2Ms·Bs/r³. -/
theorem tangential_stress_of_radial_solution (r Ks Ms es As Bs ug Delg Dg stg : ℝ) (hr : 0 < r) (hKs : 0 < Ks) (hMs : 0 < Ms)
    (hes : 0 < es) (hAs : 0 < As) (hBs : 0 < Bs) (eug : ug = As * r + Bs / r ^ 2)
    (eDelg : Delg = deriv (fun r ↦ As * r + Bs / r ^ 2) r + 2 * ug / r)
    (eDg : Dg = deriv (fun r ↦ As * r + Bs / r ^ 2) r - ug / r)
    (estg : stg = Ks * (Delg - 3 * es) - 2 * Ms * Dg / 3) :
    stg = 3 * Ks * (As - es) + 2 * Ms * Bs / r ^ 3 := by
  subst estg eDg eDelg eug
  have hder : HasDerivAt (fun r ↦ As * r + Bs / r ^ 2) _ r :=
    ((hasDerivAt_id' _).const_mul As).fun_add ((hasDerivAt_const _ Bs).fun_div ((hasDerivAt_id' _).fun_pow 2) (by positivity))
  rw [hder.deriv]
  field_simp
  ring

/-- At the pressure Pform, the sphere's linear compression Pform/(3Ks) and the cavity's relative widening Pform/(4Ms) add up to the misfit es. -/
theorem sphere_compression_plus_cavity_widening_eq_misfit (Ks Ms es Pform : ℝ) (hKs : 0 < Ks) (hMs : 0 < Ms) (hes : 0 < es)
    (ePform : Pform = 12 * Ks * Ms * es / (3 * Ks + 4 * Ms)) :
    Pform / (3 * Ks) + Pform / (4 * Ms) = es := by
  subst ePform
  field_simp
  ring

/-- The expression 3es·q − q²/(2Ks) − 3q²/(8Ms) from the lower bound on the stored energy per unit sphere volume takes the value (3/2)·Pform·es at the trial pressure q = Pform. -/
theorem energy_bound_expression_at_misfit_pressure (Ks Ms es Pform : ℝ) (hKs : 0 < Ks) (hMs : 0 < Ms) (hes : 0 < es)
    (ePform : Pform = 12 * Ks * Ms * es / (3 * Ks + 4 * Ms)) :
    3 * es * Pform - Pform ^ 2 / (2 * Ks) - 3 * Pform ^ 2 / (8 * Ms) = 3 * Pform * es / 2 := by
  subst ePform
  field_simp
  ring

end RadialElasticFieldsAndThePressure
